import Mathlib

/-!
# Vapour pressure of a solid whose sublimation enthalpy is linear in temperature

A pure solid is in equilibrium with its own vapour, an ideal gas of single atoms. The molar volume of the solid is set to zero, and the heat capacity difference between the phases is constant.

T is the absolute temperature, P the pressure and G the molar gas constant. Tr is a reference temperature, and T1 and T2 are two temperatures on the equilibrium curve. b is the molar sublimation enthalpy at Tr divided by G. g is the molar heat capacity of the vapour minus that of the solid, both at constant pressure, divided by G. The sublimation enthalpy at T, divided by G, is then b + g·(T − Tr). x is the ratio T/Tr.

The logarithm of the vapour pressure at T relative to that at Tr is b·(1/Tr − 1/T) + g·(ln(T/Tr) + Tr/T − 1), called the vapour pressure formula below.
-/

open Real

namespace VapourPressureOfASolidWhose

/-- For the molar volume G·T/P of an ideal gas, the volume minus T times its temperature derivative at constant pressure is zero. -/
theorem ideal_gas_volume_sub_temperature_mul_deriv_eq_zero (T P G : ℝ) (hT : 0 < T) (hP : 0 < P) (hG : 0 < G) :
    G * T / P - T * deriv (fun T ↦ G * T / P) T = 0 := by
  have hder : HasDerivAt (fun T ↦ G * T / P) _ T :=
    ((hasDerivAt_id' _).const_mul G).div_const P
  rw [hder.deriv]
  ring

/-- The derivative of the vapour pressure formula with respect to T is the sublimation enthalpy at T, divided by G·T². -/
theorem deriv_log_vapour_pressure_eq_enthalpy_div_temperature_sq (T Tr b g : ℝ) (hT : 0 < T) (hTr : 0 < Tr) :
    deriv (fun T ↦ b * (1 / Tr - 1 / T) + g * (log (T / Tr) + Tr / T - 1)) T = (b + g * (T - Tr)) / T ^ 2 := by
  have hder : HasDerivAt (fun T ↦ b * (1 / Tr - 1 / T) + g * (log (T / Tr) + Tr / T - 1)) _ T :=
    ((((hasDerivAt_const _ 1).fun_div (hasDerivAt_id' _) (by positivity)).const_sub (1 / Tr)).const_mul b).fun_add ((((((hasDerivAt_id' _).div_const Tr).log (by positivity)).fun_add ((hasDerivAt_const _ Tr).fun_div (hasDerivAt_id' _) (by positivity))).sub_const 1).const_mul g)
  rw [hder.deriv]
  field_simp
  ring

/-- Take the molar Gibbs energy at T of the vapour, held at the vapour pressure belonging to Tr, minus that of the solid. Divided by −G·T, this difference equals the vapour pressure formula. -/
theorem neg_gibbs_difference_div_temperature_eq_log_vapour_pressure (T Tr b g : ℝ) (hT : 0 < T) (hTr : 0 < Tr) :
    (-(b + g * (T - Tr) - T * (b / Tr + g * log (T / Tr)))) / T = b * (1 / Tr - 1 / T) + g * (log (T / Tr) + Tr / T - 1) := by
  field_simp
  ring

/-- The bracket multiplied by g in the vapour pressure formula, written as ln x + 1/x − 1, has the derivative (x − 1)/x² with respect to x. -/
theorem deriv_heat_capacity_bracket (x : ℝ) (hx : 0 < x) :
    deriv (fun x ↦ log x + 1 / x - 1) x = (x - 1) / x ^ 2 := by
  have hder : HasDerivAt (fun x ↦ log x + 1 / x - 1) _ x :=
    (((hasDerivAt_id' _).log (by positivity)).fun_add ((hasDerivAt_const _ 1).fun_div (hasDerivAt_id' _) (by positivity))).sub_const 1
  rw [hder.deriv]
  field_simp
  ring

/-- For the straight line through the points of the vapour pressure formula at T1 and T2, plotted as the logarithm of pressure against 1/T, the negative slope is the sublimation enthalpy divided by G at the temperature ln(T2/T1)/(1/T1 − 1/T2). -/
theorem two_point_slope_eq_enthalpy_at_intermediate_temperature (Tr T1 T2 b g : ℝ) (hTr : 0 < Tr) (hT1 : 0 < T1) (hT2 : 0 < T2)
    (hne : 1 / T1 - 1 / T2 ≠ 0) :
    (b * (1 / T1 - 1 / T2) + g * (log (T2 / T1) + Tr / T2 - Tr / T1)) / (1 / T1 - 1 / T2) = b + g * (log (T2 / T1) / (1 / T1 - 1 / T2) - Tr) := by
  grind

end VapourPressureOfASolidWhose
